import Mathlib

/-!
# Raised oxide left on a square mesa after reverse-mask etchback

An oxide film over a periodic array of square plates forms separate square mesas with vertical walls, which polishing must remove. Before polishing, resist covers the low areas and a collar along the inside of each mesa edge, and the open centre of each mesa is etched down to the level of the low areas. Only the collar stays raised.

Here a is the side of the oxide mesa (not of the plate beneath it) and b is the width of the collar. The square opening has side a − 2b and exists when a > 2b. The variable x is the ratio b/a. The collar area divided by the original mesa area a² is then 4x(1 − x), the fraction of the raised area that remains after the etch, for 0 < x < 1/2.
-/

open Real

namespace RaisedOxideLeftOnASquare

/-- For positive mesa side a and collar width b, the collar area, written as the mesa area a² minus the opening area (a − 2b)², equals 4b(a − b). -/
theorem mesa_area_minus_opening_area (a b : ℝ) (ha : 0 < a) (hb : 0 < b) :
    a ^ 2 - (a - 2 * b) ^ 2 = 4 * b * (a - b) := by
  ring

/-- The derivative of the remaining raised fraction 4x(1 − x) with respect to the ratio x of collar width to mesa side is 4(1 − 2x). -/
theorem deriv_residual_fraction_wrt_collar_ratio (x : ℝ) :
    deriv (fun x ↦ 4 * x * (1 - x)) x = 4 * (1 - 2 * x) := by
  have hder : HasDerivAt (fun x ↦ 4 * x * (1 - x)) _ x :=
    ((hasDerivAt_id' _).const_mul 4).fun_mul ((hasDerivAt_id' _).const_sub 1)
  rw [hder.deriv]
  ring

end RaisedOxideLeftOnASquare
